import Mathlib

/-!
# Calculus for bounds on the damage energy of an ion in a target of like atoms

An ion slows down among like atoms (Ge in germanium). Its damage energy ν is the mean energy left in atomic motion after all electronic losses. Energies are in Lindhard's unit E_L: x = E/E_L is the reduced ion energy. log is the natural logarithm.

At high energy the reduced stopping powers are assumed to be Sₙ = log(x)/(2x) (nuclear) and Sₑ = kk·√x (electronic), where kk is the Lindhard–Scharff coefficient. A recoil's damage energy cannot exceed its kinetic energy, so energy balance gives dν/dx ≤ r = Sₙ/Sₑ.

If nc, with 1/x < nc < x, caps every recoil's reduced damage energy, and recoil energies τ follow the truncated Rutherford spectrum 1/(4xτ²) between 1/x and x, the sharper bound dν/dx ≤ (log(nc·x)+1−nc/x)/(4·kk·x^(3/2)) follows.

The theorems prove algebra and calculus steps for these bounds, not the inequalities themselves.
-/

open Real

namespace CalculusForBoundsOnTheDamage

/-- For positive x and kk, the nuclear stopping log(x)/(2x) divided by the electronic stopping kk·√x equals r = log(x)/(2·kk·x^(3/2)). -/
theorem nuclear_to_electronic_stopping_ratio (x kk : ℝ) (hx : 0 < x) (hkk : 0 < kk) :
    log x / (2 * x) / (kk * √x) = log x / (2 * kk * (√x) ^ 3) := by
  grind

/-- For positive reduced energy x, the function −2(log(x) + 2)/√x has derivative log(x)/x^(3/2). -/
theorem antiderivative_of_log_over_energy_to_three_halves (x : ℝ) (hx : 0 < x) :
    deriv (fun x ↦ (-2) * (log x + 2) / √x) x = log x / (√x) ^ 3 := by
  have hder : HasDerivAt (fun x ↦ (-2) * (log x + 2) / √x) _ x :=
    ((((hasDerivAt_id' _).log (by positivity)).add_const 2).const_mul (-2)).fun_div ((hasDerivAt_id' _).sqrt (by positivity)) (by positivity)
  rw [hder.deriv]
  field_simp
  rw [Real.sq_sqrt (by positivity)]
  ring

/-- For positive x and kk, the function B(x) = (log(x) + 2)/(kk·√x) has derivative −log(x)/(2·kk·x^(3/2)), which is minus the stopping ratio r. -/
theorem deriv_saturation_bound_eq_neg_stopping_ratio (x kk : ℝ) (hx : 0 < x) (hkk : 0 < kk) :
    deriv (fun x ↦ (log x + 2) / (kk * √x)) x = (-log x) / (2 * kk * (√x) ^ 3) := by
  have hder : HasDerivAt (fun x ↦ (log x + 2) / (kk * √x)) _ x :=
    (((hasDerivAt_id' _).log (by positivity)).add_const 2).fun_div (((hasDerivAt_id' _).sqrt (by positivity)).const_mul kk) (by positivity)
  rw [hder.deriv]
  field_simp
  rw [Real.sq_sqrt (by positivity)]
  ring

/-- For positive x and kk, the derivative of the stopping ratio r with respect to the reduced energy x is (2 − 3·log(x))/(4·kk·x^(5/2)). -/
theorem deriv_stopping_ratio (x kk : ℝ) (hx : 0 < x) (hkk : 0 < kk) :
    deriv (fun x ↦ log x / (2 * kk * (√x) ^ 3)) x = (2 - 3 * log x) / (4 * kk * (√x) ^ 5) := by
  have hder : HasDerivAt (fun x ↦ log x / (2 * kk * (√x) ^ 3)) _ x :=
    ((hasDerivAt_id' _).log (by positivity)).fun_div ((((hasDerivAt_id' _).sqrt (by positivity)).fun_pow 3).const_mul (2 * kk)) (by positivity)
  rw [hder.deriv]
  grind

/-- For positive x, kk and nc, the function C(x) = (log(nc·x) + 3 − nc/(3x))/(2·kk·√x) has derivative −(log(nc·x) + 1 − nc/x)/(4·kk·x^(3/2)) with respect to x at fixed nc. This is minus the expression in the sharper bound on dν/dx. -/
theorem deriv_capped_recoil_bound (x kk nc : ℝ) (hx : 0 < x) (hkk : 0 < kk) (hnc : 0 < nc) :
    deriv (fun x ↦ (log (nc * x) + 3 - nc / (3 * x)) / (2 * kk * √x)) x = (-(log (nc * x) + 1 - nc / x)) / (4 * kk * (√x) ^ 3) := by
  have hder : HasDerivAt (fun x ↦ (log (nc * x) + 3 - nc / (3 * x)) / (2 * kk * √x)) _ x :=
    (((((hasDerivAt_id' _).const_mul nc).log (by positivity)).add_const 3).fun_sub ((hasDerivAt_const _ nc).fun_div ((hasDerivAt_id' _).const_mul 3) (by positivity))).fun_div (((hasDerivAt_id' _).sqrt (by positivity)).const_mul (2 * kk)) (by positivity)
  rw [hder.deriv]
  field_simp
  rw [Real.sq_sqrt (by positivity)]
  ring

end CalculusForBoundsOnTheDamage
